import Mathlib

/-!
# Oxygen-nuclei and odd-oxygen balances in a model oxygen discharge

A well-mixed model discharge at fixed temperatures and electron density nₑ contains ground-state O₂, metastable O₂(a), O and O₃, with densities x, a, y and z. Their time derivatives are Fx, Fa, Fy and Fz. The assumed rate equations contain eight processes, with these rates per volume:

- O₂ feed: p1
- pumping: p2 times each species' density
- e + O₂ → e + 2 O: p3·x
- e + O₂ → e + O₂(a): p4·x
- O → ½ O₂ at the wall: p5·y
- O₂(a) → O₂ at the wall: p6·a
- O + 2 O₂ → O₃ + O₂: p7·y·x²
- O₂(a) + O₃ → O + 2 O₂: p8·a·z

Here p3 and p4 are electron-impact rate coefficients multiplied by nₑ. All densities and parameters are positive.
-/

open Real

namespace OxygenNucleiAndOddOxygenBalances

/-- The density of oxygen nuclei, 2x + 2a + y + 3z, changes at a rate equal to twice the O₂ feed rate p1 minus p2 times that density. All gas-phase and wall reaction terms cancel. -/
theorem oxygen_nuclei_rate_eq_feed_minus_pumping (x a y z p1 p2 p3 p4 p5 p6 p7 p8 Fa Fx Fy Fz : ℝ) (hx : 0 < x) (ha : 0 < a) (hy : 0 < y)
    (hz : 0 < z) (hp1 : 0 < p1) (hp2 : 0 < p2) (hp3 : 0 < p3) (hp4 : 0 < p4) (hp5 : 0 < p5)
    (hp6 : 0 < p6) (hp7 : 0 < p7) (hp8 : 0 < p8)
    (eFa : Fa = (-p2) * a + p4 * x - p6 * a - p8 * a * z)
    (eFx : Fx = p1 - p2 * x - p3 * x - p4 * x + p5 * y / 2 + p6 * a - p7 * y * x ^ 2 + 2 * p8 * a * z)
    (eFy : Fy = (-p2) * y + 2 * p3 * x - p5 * y - p7 * y * x ^ 2 + p8 * a * z)
    (eFz : Fz = (-p2) * z + p7 * y * x ^ 2 - p8 * a * z) :
    2 * Fx + 2 * Fa + Fy + 3 * Fz = 2 * p1 - p2 * (2 * x + 2 * a + y + 3 * z) := by
  subst eFz eFy eFx eFa
  ring

/-- The combined density y + z of O and O₃ changes at a rate equal to the production of atoms by electron-impact dissociation, 2·p3·x, minus the loss of atoms by pumping and at the wall, (p2 + p5)·y, minus the pumping of ozone, p2·z. -/
theorem odd_oxygen_rate_eq_dissociation_minus_wall_loss_and_pumping (x a y z p2 p3 p5 p7 p8 Fy Fz : ℝ) (hx : 0 < x) (ha : 0 < a) (hy : 0 < y) (hz : 0 < z)
    (hp2 : 0 < p2) (hp3 : 0 < p3) (hp5 : 0 < p5) (hp7 : 0 < p7) (hp8 : 0 < p8)
    (eFy : Fy = (-p2) * y + 2 * p3 * x - p5 * y - p7 * y * x ^ 2 + p8 * a * z)
    (eFz : Fz = (-p2) * z + p7 * y * x ^ 2 - p8 * a * z) :
    Fy + Fz = 2 * p3 * x - (p2 + p5) * y - p2 * z := by
  subst eFz eFy
  ring

end OxygenNucleiAndOddOxygenBalances
